import Mathlib

/-!
# Capillary condensation in a gap: filling probability and force of a liquid bridge

A particle rests on a flat surface in undersaturated vapour at constant temperature T and relative vapour pressure H. Both surfaces carry thin liquid films. Each empty gap between them fills at a constant rate and stays filled. The resulting bridge has a fixed cross-section, and its sides cost no free energy. Forming it removes two liquid–vapour faces and costs Δμ = kT ln(1/H) per molecule, where k is Boltzmann's constant. Pressure–volume work is neglected.

In the first theorem, t is the time since contact and r = 1/τ is the filling rate, τ being the gap's mean waiting time.

In the second, r is the bridge's cross-section, y the gap height between the film surfaces, and x the surface tension. There t = nΔμ is the free energy cost per unit liquid volume, n being the liquid's number density.
-/

open Real

namespace CapillaryCondensationInAGapFilling

/-- For a positive filling rate r and time t > 0, the probability P(t) = 1 − exp(−r·t) that a gap is full satisfies the rate equation dP/dt = r·(1 − P). -/
theorem filling_probability_satisfies_rate_equation (r t : ℝ) (hr : 0 < r) (ht : 0 < t) :
    deriv (fun t ↦ 1 - exp ((-r) * t)) t = r * (1 - (1 - exp ((-r) * t))) := by
  have hder : HasDerivAt (fun t ↦ 1 - exp ((-r) * t)) _ t :=
    ((hasDerivAt_id' _).const_mul (-r)).exp.const_sub 1
  rw [hder.deriv]
  ring

/-- The bridge free energy W = r·(t·y − 2x) has the derivative dW/dy = r·t with respect to the gap height y, independent of y. This derivative, the cross-section times nΔμ, is the external force needed to hold the surfaces apart, equal to the magnitude of the bridge's attraction. -/
theorem bridge_free_energy_slope_independent_of_gap_height (x y r t : ℝ) (hx : 0 < x) (hy : 0 < y) (hr : 0 < r) (ht : 0 < t) :
    deriv (fun y ↦ r * (t * y - 2 * x)) y = r * t := by
  have hder : HasDerivAt (fun y ↦ r * (t * y - 2 * x)) _ y :=
    (((hasDerivAt_id' _).const_mul t).sub_const (2 * x)).const_mul r
  rw [hder.deriv]
  ring

end CapillaryCondensationInAGapFilling
